import Mathlib

/-!
# Image-force lowering of a Schottky barrier: the electron's potential energy

A planar metal, treated as a perfect conductor, contacts uniformly doped n-type silicon. In the depletion approximation, a classical electron in the depletion layer, attracted by its image charge, has the potential energy

U(x) = q·ph − q·Ef·(x − x²/(2w)) − q²/(16π·ep·x).

Here x > 0 is the distance from the interface, q the elementary charge, ep the absolute permittivity of silicon, Ef the field magnitude on the silicon side of the interface, w the depletion width, and ph the barrier height without the image force, as a voltage. Energies are measured from the metal's Fermi level.

The constant-field approximation drops the term x²/(2w). The barrier maximum then lies at xₘ = √(q/(16π·ep·Ef)), and u = x/xₘ is the distance in units of this length.
-/

open Real

namespace ImageForceLoweringOfASchottky

/-- In the constant-field approximation, the derivative of the electron's potential energy with respect to x is −q·Ef + q²/(16π·ep·x²) for x > 0. -/
theorem potential_energy_slope_in_constant_field (q ep Ef x ph : ℝ) (hq : 0 < q) (hep : 0 < ep) (hEf : 0 < Ef) (hx : 0 < x) (hph : 0 < ph) :
    deriv (fun x ↦ q * ph - q * Ef * x - q ^ 2 / (16 * π * ep * x)) x = (-q) * Ef + q ^ 2 / (16 * π * ep * x ^ 2) := by
  have hder : HasDerivAt (fun x ↦ q * ph - q * Ef * x - q ^ 2 / (16 * π * ep * x)) _ x :=
    (((hasDerivAt_id' _).const_mul (q * Ef)).const_sub (q * ph)).fun_sub ((hasDerivAt_const _ (q ^ 2)).fun_div ((hasDerivAt_id' _).const_mul (16 * π * ep)) (by positivity))
  rw [hder.deriv]
  field_simp
  ring

/-- At x = u·xₘ, the band-bending term (quadratic part included) and the image term, which are subtracted from q·ph in U, add up to q·Ef·xₘ·(u + 1/u − (xₘ/w)·u²/2). -/
theorem band_bending_plus_image_term_in_scaled_distance (q ep Ef w u : ℝ) (hq : 0 < q) (hep : 0 < ep) (hEf : 0 < Ef) (hw : 0 < w) (hu : 0 < u) :
    q * Ef * (u * √(q / (16 * π * ep * Ef)) - (u * √(q / (16 * π * ep * Ef))) ^ 2 / (2 * w)) + q ^ 2 / (16 * π * ep * (u * √(q / (16 * π * ep * Ef)))) = q * Ef * √(q / (16 * π * ep * Ef)) * (u + 1 / u - √(q / (16 * π * ep * Ef)) / w * u ^ 2 / 2) := by
  grind

end ImageForceLoweringOfASchottky
